import Mathlib

/-!
# Mean field in a waveguide with two randomly alternating widths

A mode follows the local width of a waveguide without reflection or loss, with effective index n_eff linear in the width error. The error takes the values ±s, equally probable at the input, and flips sign at random at rate 1/(2L_c) per unit length, where L_c is the correlation length. Let x = L/L_c be the guide length L in correlation lengths, and b = k₀(dn_eff/dw)sL_c, with k₀ the vacuum wavenumber and w the width.

The mean field G = ⟨exp(iφ)⟩, an ensemble average with φ the phase error, obeys G″ + G′ + b²G = 0 with G(0) = 1 and G′(0) = 0; primes denote d/dx. For |b| < 1/2, set q = √(1 − 4b²) > 0. The solution, taken as given here, is G(x) = exp(−x/2)[cosh(qx/2) + sinh(qx/2)/q], which decays at large x at the rate r = (1 − q)/2 per correlation length.
-/

open Real

namespace MeanFieldInAWaveguideWith

/-- The closed-form mean field of the two-state model equals 1 at the input: G(0) = 1. -/
theorem mean_field_eq_one_at_input (q : ℝ) (hq : 0 < q) :
    exp ((-0) / 2) * (cosh (q * 0 / 2) + sinh (q * 0 / 2) / q) = 1 := by
  norm_num

/-- The derivative of the closed-form mean field with respect to the scaled length x vanishes at the input: G′(0) = 0. -/
theorem mean_field_slope_zero_at_input (q : ℝ) (hq : 0 < q) :
    deriv (fun x ↦ exp ((-x) / 2) * (cosh (q * x / 2) + sinh (q * x / 2) / q)) 0 = 0 := by
  have hder : HasDerivAt (fun x ↦ exp ((-x) / 2) * (cosh (q * x / 2) + sinh (q * x / 2) / q)) _ 0 :=
    ((hasDerivAt_id' _).fun_neg.div_const 2).exp.fun_mul ((((hasDerivAt_id' _).const_mul q).div_const 2).cosh.fun_add ((((hasDerivAt_id' _).const_mul q).div_const 2).sinh.div_const q))
  rw [hder.deriv]
  simp only [Real.sinh_eq, Real.cosh_eq, Real.tanh_eq_sinh_div_cosh]
  field_simp
  ring

/-- The decay rate r = (1 − q)/2 satisfies r = b² + r², where b² = (1 − q²)/4. -/
theorem decay_rate_eq_b_sq_add_rate_sq (q : ℝ) (hq : 0 < q) :
    (1 - q) / 2 = (1 - q ^ 2) / 4 + ((1 - q) / 2) ^ 2 := by
  ring

end MeanFieldInAWaveguideWith
